import Mathlib

/-!
# Plume radius and entrainment for a heat source in downflow

A point source of heat drives a steady, round, turbulent plume in uniform air, with a small density contrast. The plume is computed for still air. In the top-hat description, speed is uniform across the plume, air enters through its side at a times that speed, and the radius at height z above the source is 6·a·z/5. Here a is the top-hat entrainment coefficient and B is the buoyancy flux (volume flux times reduced gravity). The room air descends at speed U, and zs is the height above the source at which the top-hat plume speed equals U.

In the Gaussian description, the upward speed at distance r from the axis is wc·exp(−r²/s²), so wc is the centreline speed and s the radius at which the speed has fallen to wc/e. The Gaussian entrainment coefficient ag is defined by a volume inflow per unit height of 2π·s·ag·wc.
-/

open Real

namespace PlumeRadiusAndEntrainmentForA

/-- If the matching height is zs = 25B/(48π a²U³), then the top-hat plume radius there, 6·a·zs/5, equals 5B/(8π a U³). -/
theorem plume_radius_at_matching_height (a B U zs : ℝ) (ha : 0 < a) (hB : 0 < B) (hU : 0 < U)
    (ezs : zs = 25 * B / (48 * π * a ^ 2 * U ^ 3)) :
    6 * a * zs / 5 = 5 * B / (8 * π * a * U ^ 3) := by
  subst ezs
  field_simp
  ring

/-- The volume inflow per unit height of the Gaussian plume equals that of a top-hat plume with radius √2·s, entrainment coefficient √2·ag and speed wc/2. -/
theorem gaussian_inflow_eq_top_hat_inflow (s wc ag : ℝ) (hs : 0 < s) (hwc : 0 < wc) (hag : 0 < ag) :
    2 * π * s * ag * wc = 2 * π * (√2 * s) * (√2 * ag) * (wc / 2) := by
  grind

end PlumeRadiusAndEntrainmentForA
